import Mathlib

/-!
# Molecular-effect ratio for overlapping Gaussian collision cascades

A cluster ion delivers n boron atoms. Each starts a collision cascade depositing energy Ea as a three-dimensional Gaussian with standard deviation s per axis. Within one impact the energy densities add to ε, producing aa·ε + bb·ε² defects per unit volume. The molecular-effect ratio R is the cluster's damage per boron atom divided by that of an equally fast monomer.

Bs = bb·Ea/(aa·(4πs²)^(3/2)) is the monomer's ratio of quadratic to linear damage. Ss is the average of exp(−d²/(4s²)) over cascade pairs, d being the distance between their centres. The integral over all space, ∫ε² dV = Ea²·[n + n(n−1)·Ss]/(4πs²)^(3/2), is taken as given.

Along one Cartesian axis, x is the coordinate of a point, and p and q are those of two cascade centres. When the centres scatter independently as Gaussians about a common mean, sg is their standard deviation per axis.
-/

open Real

namespace MolecularEffectRatioForOverlappingGaussian

/-- Along one axis, the squared distances from a point to two cascade centres add up to twice the squared distance to their midpoint plus half their squared separation. -/
theorem sum_sq_distances_via_midpoint (x p q : ℝ) :
    (x - p) ^ 2 + (x - q) ^ 2 = 2 * (x - (p + q) / 2) ^ 2 + (p - q) ^ 2 / 2 := by
  ring

/-- The expression for the cluster's defect number, divided by n times that for the monomer, simplifies to (1 + Bs·(1 + (n−1)·Ss))/(1 + Bs), with Bs written out in terms of aa, bb, Ea and s. -/
theorem molecular_effect_ratio_dimensionless_form (s Ea aa bb Ss n : ℝ) (hs : 0 < s) (hEa : 0 < Ea) (haa : 0 < aa) (hbb : 0 < bb)
    (hSs : 0 < Ss) (hn : 0 < n) :
    (aa * n * Ea + bb * Ea ^ 2 / (√(4 * π * s ^ 2)) ^ 3 * (n + n * (n - 1) * Ss)) / (n * (aa * Ea + bb * Ea ^ 2 / (√(4 * π * s ^ 2)) ^ 3)) = (1 + bb * Ea / (aa * (√(4 * π * s ^ 2)) ^ 3) * (1 + (n - 1) * Ss)) / (1 + bb * Ea / (aa * (√(4 * π * s ^ 2)) ^ 3)) := by
  field_simp

/-- The excess R − 1 is the product of the number of partner cascades n − 1, the mean overlap Ss and the quadratic fraction Bs/(1 + Bs) of the monomer's damage. -/
theorem molecular_effect_excess_factorizes (Bs Ss n : ℝ) (hBs : 0 < Bs) (hSs : 0 < Ss) (hn : 0 < n) :
    (1 + Bs * (1 + (n - 1) * Ss)) / (1 + Bs) - 1 = (n - 1) * Ss * Bs / (1 + Bs) := by
  field_simp
  ring

/-- For coincident cascades, Ss = 1, the ratio R equals (1 + n·Bs)/(1 + Bs). -/
theorem molecular_effect_ratio_for_coincident_cascades (Bs n : ℝ) (hBs : 0 < Bs) (hn : 0 < n) :
    (1 + Bs * (1 + (n - 1) * 1)) / (1 + Bs) = (1 + n * Bs) / (1 + Bs) := by
  ring

/-- At fixed n and Ss, the derivative of R with respect to Bs at Bs = 0 is (n − 1)·Ss. -/
theorem molecular_effect_ratio_slope_at_zero_nonlinearity (Ss n : ℝ) (hSs : 0 < Ss) (hn : 0 < n) :
    deriv (fun Bs ↦ (1 + Bs * (1 + (n - 1) * Ss)) / (1 + Bs)) 0 = (n - 1) * Ss := by
  have hder : HasDerivAt (fun Bs ↦ (1 + Bs * (1 + (n - 1) * Ss)) / (1 + Bs)) _ 0 :=
    (((hasDerivAt_id' _).mul_const (1 + (n - 1) * Ss)).const_add 1).fun_div ((hasDerivAt_id' _).const_add 1) (by positivity)
  rw [hder.deriv]
  ring

/-- For one Cartesian component ξ of the separation of two random centres, the coefficients of −ξ² in the exponents of its probability density, 1/(4·sg²), and of the overlap factor, 1/(4s²), add up to (s² + sg²)/(4s²·sg²). -/
theorem scatter_and_overlap_exponent_coefficients_add (s sg : ℝ) (hs : 0 < s) (hsg : 0 < sg) :
    1 / (4 * sg ^ 2) + 1 / (4 * s ^ 2) = (s ^ 2 + sg ^ 2) / (4 * s ^ 2 * sg ^ 2) := by
  field_simp

end MolecularEffectRatioForOverlappingGaussian
